import Mathlib

/-!
# Spin traces and the fourth moment of a dipolar resonance line

Identical nuclear spins j on a simple cubic lattice (¹⁹F in CaF₂) interact by secular dipolar couplings Ω·c(i,k), at high field and temperature. Here c(i,k) = (1−3cos²θ)/n³, with θ the bond's angle to the field and n its length in lattice spacings. M₂ and M₄ are the resonance line's second and fourth moments.

X = j(j+1), and ⟨·⟩ is the one-spin trace divided by 2j+1, with spin in units of ħ. uu = ⟨Jz⁴⟩, vv = ⟨Jx²Jy²⟩, ww = ⟨JxJyJxJy⟩, and tau is the mean square of Jz²−Jx² and of JxJy+JyJx. Their closed forms enter as hypotheses.

In the fourth-moment sum, pa = Σₖc(0,k)², pb = Σₖc(0,k)⁴ and pc = ΣₖΣₗc(0,k)²c(0,l)c(k,l). In the broadening theorem, pa is instead the unbroadened line's ratio M₄/M₂², and ph·M₂ is the variance of a centred Gaussian convolved with that line.
-/

open Real

namespace SpinTracesAndTheFourthMoment

/-- The closed forms of vv and ww satisfy 12·vv + 3·ww = X², the condition from contracting the rank-four trace over two pairs of indices. -/
theorem rank_four_traces_satisfy_contraction_condition (X vv ww : ℝ) (hX : 0 < X) (evv : vv = X * (2 * X + 1) / 30)
    (eww : ww = X * (X - 2) / 15) :
    12 * vv + 3 * ww = X ^ 2 := by
  subst eww evv
  ring

/-- The closed forms of vv and ww satisfy ww − vv = −X/6, the condition from the commutator of Jx and Jy. -/
theorem rank_four_traces_satisfy_commutator_condition (X vv ww : ℝ) (hX : 0 < X) (evv : vv = X * (2 * X + 1) / 30)
    (eww : ww = X * (X - 2) / 15) :
    ww - vv = (-X) / 6 := by
  subst eww evv
  ring

/-- With the closed forms of the mixed traces, 2·vv + ww equals uu = X(3X − 1)/15, the closed form of ⟨Jz⁴⟩. -/
theorem jz_fourth_power_trace_from_mixed_traces (X uu vv ww : ℝ) (hX : 0 < X) (euu : uu = X * (3 * X - 1) / 15)
    (evv : vv = X * (2 * X + 1) / 30) (eww : ww = X * (X - 2) / 15) :
    2 * vv + ww = uu := by
  subst eww evv euu
  ring

/-- With the closed forms of uu and vv, the expression 2(uu − vv) for the mean square of Jz² − Jx² equals tau = X(4X − 3)/15. -/
theorem difference_of_squares_mean_square_eq_tau (X tau uu vv : ℝ) (hX : 0 < X) (etau : tau = X * (4 * X - 3) / 15)
    (euu : uu = X * (3 * X - 1) / 15) (evv : vv = X * (2 * X + 1) / 30) :
    2 * (uu - vv) = tau := by
  subst evv euu etau
  ring

/-- With the closed forms of vv and ww, the expression 2(vv + ww) for the mean square of JxJy + JyJx equals tau = X(4X − 3)/15. -/
theorem anticommutator_mean_square_eq_tau (X tau vv ww : ℝ) (hX : 0 < X) (etau : tau = X * (4 * X - 3) / 15)
    (evv : vv = X * (2 * X + 1) / 30) (eww : ww = X * (X - 2) / 15) :
    2 * (vv + ww) = tau := by
  subst eww evv etau
  ring

/-- The coefficient tau/6 of the two-site contribution to M₄ equals (X/3)²·(2/5 − 3/(10X)). -/
theorem two_site_coefficient_closed_form (X tau : ℝ) (hX : 0 < X) (etau : tau = X * (4 * X - 3) / 15) :
    tau / 6 = (X / 3) ^ 2 * (2 / 5 - 3 / (10 * X)) := by
  subst etau
  field_simp
  ring

/-- In units of (X/3)²Ω⁴, the one-site term pa², the two-site term pb·(2/5 − 3/(10X)) and the three-site term (4/3)(pa² − pb) + (2/3)pc of M₄ add up to (7/3)pa² + (2/3)pc − (14/15 + 3/(10X))pb. -/
theorem fourth_moment_contributions_sum (X pa pb pc : ℝ) (hX : 0 < X) :
    pa ^ 2 + pb * (2 / 5 - 3 / (10 * X)) + 4 / 3 * (pa ^ 2 - pb) + 2 / 3 * pc = 7 / 3 * pa ^ 2 + 2 / 3 * pc - (14 / 15 + 3 / (10 * X)) * pb := by
  ring

/-- For ph > 0, the moment ratio of the Gaussian-broadened line, taken as R′ = (pa + 6·ph + 3·ph²)/(1 + ph)², satisfies 3 − R′ = (3 − pa)/(1 + ph)². -/
theorem gaussian_broadening_scales_three_minus_moment_ratio (ph pa : ℝ) (hph : 0 < ph) :
    3 - (pa + 6 * ph + 3 * ph ^ 2) / (1 + ph) ^ 2 = (3 - pa) / (1 + ph) ^ 2 := by
  field_simp
  ring

end SpinTracesAndTheFourthMoment
